import Mathlib

/-!
# Vibrational band intensity, spontaneous emission rate and radiative relaxation of a harmonic mode

A harmonic, ds-fold degenerate vibration of angular frequency w absorbs and emits incoherent light in a dilute, isotropically oriented gas. Its dipole is linear in the mass-weighted normal coordinates, with orthogonal derivatives of common length mus. The band is narrow; collisions and reabsorption are absent. In SI units, hb is ħ, cs the speed of light, es the vacuum permittivity and Ns the Avogadro constant.

Taken as given are the squared transition moment m² = hb·mus²/(2w), the Einstein coefficient B = πm²/(3·es·hb²), and the rates out of level v: v·As·(1+nb) downward and (v+ds)·As·nb upward. Here As is the spontaneous emission rate of v = 1, and nb the mean blackbody photon number per field mode at w. The fractional populations of levels 1, 2, 3 are b1, b2, b3; x is time, and vi the initial mean quantum number.
-/

open Real

namespace VibrationalBandIntensitySpontaneousEmissionRate

/-- Substituting B and m² into the molar band intensity Ns·ds·hb·w·B/(2π·cs²), which is integrated over wavenumber, gives Ns·ds·mus²/(12·es·cs²). -/
theorem band_intensity_in_terms_of_dipole_derivative (w hb cs es Ns ds mus : ℝ) (hw : 0 < w) (hhb : 0 < hb) (hcs : 0 < cs) (hes : 0 < es)
    (hNs : 0 < Ns) (hds : 0 < ds) (hmus : 0 < mus) :
    Ns * ds * hb * w * (π * (hb * mus ^ 2 / (2 * w)) / (3 * es * hb ^ 2)) / (2 * π * cs ^ 2) = Ns * ds * mus ^ 2 / (12 * es * cs ^ 2) := by
  field_simp
  ring

/-- With the wavenumber ν̃₀ = w/(2π·cs) and the band intensity A_band = Ns·ds·mus²/(12·es·cs²), the expression 8π·cs·ν̃₀²·A_band/(Ns·ds) equals w³·m²/(3π·es·hb·cs³), the spontaneous emission rate of v = 1 written with the transition moment. -/
theorem spontaneous_rate_from_band_intensity_eq_rate_from_transition_moment (w hb cs es Ns ds mus : ℝ) (hw : 0 < w) (hhb : 0 < hb) (hcs : 0 < cs) (hes : 0 < es)
    (hNs : 0 < Ns) (hds : 0 < ds) (hmus : 0 < mus) :
    8 * π * cs * (w / (2 * π * cs)) ^ 2 * (Ns * ds * mus ^ 2 / (12 * es * cs ^ 2)) / (Ns * ds) = w ^ 3 * (hb * mus ^ 2 / (2 * w)) / (3 * π * es * hb * cs ^ 3) := by
  field_simp
  ring

/-- For populations 1 − b1 − b2 − b3, b1, b2, b3 in levels 0 to 3 and none above, the net population rates of levels 1 to 4, in units of As and weighted by v, sum to −(⟨v⟩ − nb·ds). Here ⟨v⟩ = b1 + 2·b2 + 3·b3 is the mean quantum number. -/
theorem mean_quantum_number_rate_with_levels_zero_to_three_populated (ds nb b1 b2 b3 : ℝ) (hds : 0 < ds) (hnb : 0 < nb) (hb1 : 0 < b1) (hb2 : 0 < b2)
    (hb3 : 0 < b3) :
    (1 + nb) * (2 * b2 - b1) + nb * (ds * (1 - b1 - b2 - b3) - (1 + ds) * b1) + 2 * ((1 + nb) * (3 * b3 - 2 * b2) + nb * ((1 + ds) * b1 - (2 + ds) * b2)) + 3 * ((1 + nb) * ((-3) * b3) + nb * ((2 + ds) * b2 - (3 + ds) * b3)) + 4 * nb * (3 + ds) * b3 = -(b1 + 2 * b2 + 3 * b3 - nb * ds) := by
  ring

/-- At positive times x, the function ⟨v⟩(x) = nb·ds + (vi − nb·ds)·exp(−As·x) satisfies the relaxation equation d⟨v⟩/dx = −As·(⟨v⟩ − nb·ds). -/
theorem exponential_solves_mean_quantum_number_relaxation (ds nb x As vi : ℝ) (hds : 0 < ds) (hnb : 0 < nb) (hx : 0 < x) (hAs : 0 < As)
    (hvi : 0 < vi) :
    deriv (fun x ↦ nb * ds + (vi - nb * ds) * exp ((-As) * x)) x = (-As) * (nb * ds + (vi - nb * ds) * exp ((-As) * x) - nb * ds) := by
  have hder : HasDerivAt (fun x ↦ nb * ds + (vi - nb * ds) * exp ((-As) * x)) _ x :=
    (((hasDerivAt_id' _).const_mul (-As)).exp.const_mul (vi - nb * ds)).const_add (nb * ds)
  rw [hder.deriv]
  ring

end VibrationalBandIntensitySpontaneousEmissionRate
